import Mathlib

/-!
# Plane channel flow in a viscous drag stage, with and without wall slip

A groove of a viscous drag pump is modelled as a wide plane channel of gap h. The wall at y = 0 is at rest, and the wall at y = h moves along the groove with speed U. The pressure rises in the direction of motion with gradient G = dp/dx. The flow is steady, isothermal, locally incompressible and fully developed, with constant viscosity mu; side walls and leakage are left out. Without slip, the volume flow per unit width is U·h/2 − G·h³/(12·mu), positive in the direction of wall motion. The reference gap is √(2·mu·U/G), and d is the fraction by which a gap exceeds it. With slip, s is the slip length, equal at both walls. The coordinate y is the distance from the resting wall, and u0 is the fluid velocity at y without slip.
-/

open Real

namespace PlaneChannelFlowInAViscous

/-- Without slip, the volume flow per unit width is zero when the pressure gradient equals 6·mu·U/h². -/
theorem flow_eq_zero_at_stall_gradient (h U mu : ℝ) (hh : 0 < h) (hU : 0 < U) (hmu : 0 < mu) :
    U * h / 2 - 6 * mu * U / h ^ 2 * h ^ 3 / (12 * mu) = 0 := by
  field_simp
  ring

/-- Without slip, the volume flow per unit width at the gap √(2·mu·U/G) is one third of the wall speed times this gap. -/
theorem flow_at_reference_gap (U G mu : ℝ) (hU : 0 < U) (hG : 0 < G) (hmu : 0 < mu) :
    U * √(2 * mu * U / G) / 2 - G * (√(2 * mu * U / G)) ^ 3 / (12 * mu) = U * √(2 * mu * U / G) / 3 := by
  grind

/-- Without slip, a gap wider than the reference gap by the fraction d carries 1 − 3d²/2 − d³/2 times the flow at the reference gap. -/
theorem relative_flow_for_wider_gap (d : ℝ) (hd : 0 < d) :
    3 * ((1 + d) / 2 - (1 + d) ^ 3 / 6 - 0 * (1 + d) ^ 2) = 1 - 3 * d ^ 2 / 2 - d ^ 3 / 2 := by
  ring

/-- For the velocity profile with slip, the fluid velocity at the resting wall equals the slip length times the derivative of the velocity with respect to y there. -/
theorem slip_profile_satisfies_condition_at_resting_wall (h U G mu s : ℝ) (hh : 0 < h) (hU : 0 < U) (hG : 0 < G) (hmu : 0 < mu) (hs : 0 < s) :
    G * 0 ^ 2 / (2 * mu) + (U / (h + 2 * s) - G * h / (2 * mu)) * (0 + s) = s * deriv (fun y ↦ G * y ^ 2 / (2 * mu) + (U / (h + 2 * s) - G * h / (2 * mu)) * (y + s)) 0 := by
  have hder : HasDerivAt (fun y ↦ G * y ^ 2 / (2 * mu) + (U / (h + 2 * s) - G * h / (2 * mu)) * (y + s)) _ 0 :=
    ((((hasDerivAt_id' _).fun_pow 2).const_mul G).div_const (2 * mu)).fun_add (((hasDerivAt_id' _).add_const s).const_mul (U / (h + 2 * s) - G * h / (2 * mu)))
  rw [hder.deriv]
  ring

/-- For the same profile, the fluid velocity at the moving wall equals the wall speed minus the slip length times the derivative of the velocity with respect to y there. -/
theorem slip_profile_satisfies_condition_at_moving_wall (h U G mu s : ℝ) (hh : 0 < h) (hU : 0 < U) (hG : 0 < G) (hmu : 0 < mu) (hs : 0 < s) :
    G * h ^ 2 / (2 * mu) + (U / (h + 2 * s) - G * h / (2 * mu)) * (h + s) = U - s * deriv (fun y ↦ G * y ^ 2 / (2 * mu) + (U / (h + 2 * s) - G * h / (2 * mu)) * (y + s)) h := by
  have hder : HasDerivAt (fun y ↦ G * y ^ 2 / (2 * mu) + (U / (h + 2 * s) - G * h / (2 * mu)) * (y + s)) _ h :=
    ((((hasDerivAt_id' _).fun_pow 2).const_mul G).div_const (2 * mu)).fun_add (((hasDerivAt_id' _).add_const s).const_mul (U / (h + 2 * s) - G * h / (2 * mu)))
  rw [hder.deriv]
  field_simp
  ring

/-- With the slip length set to zero, the velocity profile with slip becomes the no-slip profile u0. -/
theorem slip_profile_at_zero_slip_length_eq_no_slip_profile (y h U G mu u0 : ℝ) (hy : 0 < y) (hh : 0 < h) (hU : 0 < U) (hG : 0 < G) (hmu : 0 < mu)
    (hne : h + 2 * 0 ≠ 0) (eu0 : u0 = U * y / h - G * y * (h - y) / (2 * mu)) :
    G * y ^ 2 / (2 * mu) + (U / (h + 2 * 0) - G * h / (2 * mu)) * (y + 0) = u0 := by
  subst eu0
  ring

end PlaneChannelFlowInAViscous
